import Mathlib

/-!
# Activation energy from the burnout of an iridium filament

An iridium filament evaporates in vacuum at constant current until its radius reaches zero. It is modelled as a uniform cylinder with constant resistivity and emissivity, cooled by radiation alone, and its temperature follows the radius without delay. The recession rate of the radius follows an Arrhenius law with constant prefactor; w is the activation energy divided by the Boltzmann constant, T the absolute temperature, and −w/T the exponent of the rate. A local power law, which keeps the logarithmic slope of the rate at its initial value, gives the activation energy as 4/3 · th · (2v/(d·q) − 1). Here v is the initial voltage between two taps, d the initial time derivative of that voltage, q the burnout time, and th the Boltzmann constant times the initial temperature.
-/

open Real

namespace ActivationEnergyFromTheBurnoutOf

/-- The temperature times the temperature derivative of the Arrhenius exponent −w/T equals w/T, the activation energy divided by the Boltzmann constant and the temperature. -/
theorem temperature_mul_deriv_arrhenius_exponent (w T : ℝ) (hw : 0 < w) (hT : 0 < T) :
    T * deriv (fun T ↦ (-w) / T) T = w / T := by
  have hder : HasDerivAt (fun T ↦ (-w) / T) _ T :=
    (hasDerivAt_const _ (-w)).fun_div (hasDerivAt_id' _) (by positivity)
  rw [hder.deriv]
  field_simp
  ring

/-- The derivative of the power-law activation energy with respect to the initial voltage drift d, at fixed initial voltage, burnout time and initial temperature, is −4/3 · th · N/d, where N = 2v/(d·q). -/
theorem deriv_activation_energy_wrt_voltage_drift (v d q th : ℝ) (hv : 0 < v) (hd : 0 < d) (hq : 0 < q) (hth : 0 < th) :
    deriv (fun d ↦ 4 / 3 * th * (2 * v / (d * q) - 1)) d = (-(4 / 3)) * th * (2 * v / (d * q)) / d := by
  have hder : HasDerivAt (fun d ↦ 4 / 3 * th * (2 * v / (d * q) - 1)) _ d :=
    (((hasDerivAt_const _ (2 * v)).fun_div ((hasDerivAt_id' _).mul_const q) (by positivity)).sub_const 1).const_mul (4 / 3 * th)
  rw [hder.deriv]
  field_simp
  ring

end ActivationEnergyFromTheBurnoutOf
